import Mathlib

/-!
# Chemical potentials and composition susceptibility of a TiO₂–SnO₂ film

A homogeneous rutile film of nA moles of TiO₂ and nB moles of SnO₂ is modelled as a regular solution at fixed temperature T and pressure. cA and cB are the chemical potentials of pure rutile TiO₂ and SnO₂, divided by RT. w = W/(RT) is the dimensionless interaction parameter, where W is the interaction energy per mole of formula units, independent of composition and temperature.

The film exchanges cations with an ideal gas of TiCl₄ and SnCl₄ and is in exchange equilibrium with it. With x the titanium fraction of the cations, the susceptibility is the derivative of x with respect to ln(p(TiCl₄)/p(SnCl₄)) at fixed T, which is x(1 − x)/(1 − 2wx(1 − x)). In its theorems, y = 2x − 1 and tau = T_c/T, with the critical temperature T_c = W/(2R), so that w = 2·tau.
-/

open Real

namespace ChemicalPotentialsAndCompositionSusceptibilityOf

/-- The derivative of the film's Gibbs energy, divided by RT, with respect to the amount of TiO₂ at fixed amount of SnO₂ is cA + ln x + w(1 − x)², where x = nA/(nA + nB). This is the chemical potential of TiO₂ in the film divided by RT. -/
theorem tio2_chemical_potential_in_regular_solution (nA nB cA cB w : ℝ) (hnA : 0 < nA) (hnB : 0 < nB) (hcA : 0 < cA) (hcB : 0 < cB)
    (hw : 0 < w) :
    deriv (fun nA ↦ nA * cA + nB * cB + nA * log (nA / (nA + nB)) + nB * log (nB / (nA + nB)) + w * nA * nB / (nA + nB)) nA = cA + log (nA / (nA + nB)) + w * (nB / (nA + nB)) ^ 2 := by
  have hder : HasDerivAt (fun nA ↦ nA * cA + nB * cB + nA * log (nA / (nA + nB)) + nB * log (nB / (nA + nB)) + w * nA * nB / (nA + nB)) _ nA :=
    (((((hasDerivAt_id' _).mul_const cA).add_const (nB * cB)).fun_add ((hasDerivAt_id' _).fun_mul (((hasDerivAt_id' _).fun_div ((hasDerivAt_id' _).add_const nB) (by positivity)).log (by positivity)))).fun_add ((((hasDerivAt_const _ nB).fun_div ((hasDerivAt_id' _).add_const nB) (by positivity)).log (by positivity)).const_mul nB)).fun_add ((((hasDerivAt_id' _).const_mul w).mul_const nB).fun_div ((hasDerivAt_id' _).add_const nB) (by positivity))
  rw [hder.deriv]
  field_simp
  ring

/-- The derivative of the film's Gibbs energy, divided by RT, with respect to the amount of SnO₂ at fixed amount of TiO₂ is cB + ln(1 − x) + wx², where x = nA/(nA + nB). This is the chemical potential of SnO₂ in the film divided by RT. -/
theorem sno2_chemical_potential_in_regular_solution (nA nB cA cB w : ℝ) (hnA : 0 < nA) (hnB : 0 < nB) (hcA : 0 < cA) (hcB : 0 < cB)
    (hw : 0 < w) :
    deriv (fun nB ↦ nA * cA + nB * cB + nA * log (nA / (nA + nB)) + nB * log (nB / (nA + nB)) + w * nA * nB / (nA + nB)) nB = cB + log (nB / (nA + nB)) + w * (nA / (nA + nB)) ^ 2 := by
  have hder : HasDerivAt (fun nB ↦ nA * cA + nB * cB + nA * log (nA / (nA + nB)) + nB * log (nB / (nA + nB)) + w * nA * nB / (nA + nB)) _ nB :=
    (((((hasDerivAt_id' _).mul_const cB).const_add (nA * cA)).fun_add ((((hasDerivAt_const _ nA).fun_div ((hasDerivAt_id' _).const_add nA) (by positivity)).log (by positivity)).const_mul nA)).fun_add ((hasDerivAt_id' _).fun_mul (((hasDerivAt_id' _).fun_div ((hasDerivAt_id' _).const_add nA) (by positivity)).log (by positivity)))).fun_add (((hasDerivAt_id' _).const_mul (w * nA)).fun_div ((hasDerivAt_id' _).const_add nA) (by positivity))
  rw [hder.deriv]
  field_simp
  ring

/-- For a titanium-rich composition x = (1 + y)/2 with y > 0, and w = 2·tau, the susceptibility formula x(1 − x)/(1 − 2wx(1 − x)) equals (1 − y²)/(4(1 − tau(1 − y²))), provided the denominators are nonzero. -/
theorem susceptibility_in_reduced_variables (y tau : ℝ) (hy : 0 < y) (htau : 0 < tau)
    (hne : 1 - 2 * (2 * tau) * ((1 + y) / 2) * (1 - (1 + y) / 2) ≠ 0)
    (hne1 : 4 * (1 - tau * (1 - y ^ 2)) ≠ 0) :
    (1 + y) / 2 * (1 - (1 + y) / 2) / (1 - 2 * (2 * tau) * ((1 + y) / 2) * (1 - (1 + y) / 2)) = (1 - y ^ 2) / (4 * (1 - tau * (1 - y ^ 2))) := by
  field_simp
  ring

/-- At x = 1/2, with equal fractions of titanium and tin, the susceptibility formula gives 1/(4(1 − tau)), provided the denominators are nonzero. -/
theorem susceptibility_at_equal_cation_fractions (tau : ℝ) (htau : 0 < tau) (hne : 1 - 2 * (2 * tau) * (1 / 2) * (1 - 1 / 2) ≠ 0)
    (hne1 : 4 * (1 - tau) ≠ 0) :
    1 / 2 * (1 - 1 / 2) / (1 - 2 * (2 * tau) * (1 / 2) * (1 - 1 / 2)) = 1 / (4 * (1 - tau)) := by
  field_simp
  ring

end ChemicalPotentialsAndCompositionSusceptibilityOf
